import Mathlib

/-!
# Minimum supply of a subthreshold complementary inverter

A matched n-type and p-type transistor pair forms an inverter without static load current. Both channels are nondegenerate and below threshold; gate leakage and series resistance are neglected. The gate voltage V_G enters the current as exp(qV_G/(bs·kT)), where bs is the swing factor. A drain voltage V_DS lowers the source barrier as much as an extra gate voltage ds·V_DS would, so ds is the barrier-lowering coefficient. The midpoint gain exceeds one above the minimum supply V_min = (2kT/q)·ln(1 + bs/(1 − ds)), with 0 ≤ ds < 1.

In a capacitive model of the barrier top without mobile charge, ds is the drain capacitance divided by the gate capacitance, cs is the source capacitance divided by the gate capacitance, and the swing factor is 1 + ds + cs.
-/

open Real

namespace MinimumSupplyOfASubthresholdComplementary

/-- With the swing factor written as 1 + ds + cs, the argument of the logarithm in the minimum supply equals (2 + cs)/(1 − ds). -/
theorem min_supply_log_argument_eq_capacitance_form (cs ds : ℝ) (hcs : 0 < cs) (hds : 0 < ds) (hne : 1 - ds ≠ 0) :
    1 + (1 + ds + cs) / (1 - ds) = (2 + cs) / (1 - ds) := by
  field_simp
  ring

/-- At fixed swing factor bs, the derivative of the minimum supply, in units of 2kT/q, with respect to the barrier-lowering coefficient ds is bs/(1 + bs) at ds = 0. -/
theorem deriv_min_supply_at_zero_barrier_lowering (bs : ℝ) (hbs : 0 < bs) :
    deriv (fun ds ↦ log (1 + bs / (1 - ds))) 0 = bs / (1 + bs) := by
  have hder : HasDerivAt (fun ds ↦ log (1 + bs / (1 - ds))) _ 0 :=
    (((hasDerivAt_const _ bs).fun_div ((hasDerivAt_id' _).const_sub 1) (by positivity)).const_add 1).log (by positivity)
  rw [hder.deriv]
  ring

end MinimumSupplyOfASubthresholdComplementary
